import Mathlib

/-!
# Accelerator coverage and thickness deficit in plating a flat surface

A flat surface is plated at fixed potential while collecting an accelerator from the bath. Adsorption is irreversible and first order in both the adjacent accelerator concentration and the free fraction of sites, with rate coefficient ks. Full coverage holds Gs moles per unit area. Free surface grows at velocity u0, covered surface at u0 + u1.

When the adjacent concentration equals the bath value cs0, the rate constant is Ks = ks·cs0. For an initially free surface, the coverage at plating time t is taken as ths = 1−exp(−Ks·t) and the deposit thickness as hs = (u0+u1)·t − (u1/Ks)·(1−exp(−Ks·t)). A precovered surface starts at coverage cov0.

Alternatively, the accelerator diffuses quasi-steadily, with diffusivity Ds, across a layer of thickness ds, from concentration cs0 to csurf next to the surface, whose coverage is cov.
-/

open Real

namespace AcceleratorCoverageAndThicknessDeficitIn

/-- The coverage ths = 1 − exp(−Ks·t) has the time derivative Ks·(1 − ths), the rate constant times the free fraction. -/
theorem coverage_satisfies_adsorption_rate_equation (t Ks ths : ℝ) (ht : 0 < t) (hKs : 0 < Ks) (eths : ths = 1 - exp ((-Ks) * t)) :
    deriv (fun t ↦ 1 - exp ((-Ks) * t)) t = Ks * (1 - ths) := by
  subst eths
  have hder : HasDerivAt (fun t ↦ 1 - exp ((-Ks) * t)) _ t :=
    ((hasDerivAt_id' _).const_mul (-Ks)).exp.const_sub 1
  rw [hder.deriv]
  ring

/-- The coverage 1 − exp(−Ks·t) is zero at t = 0. -/
theorem coverage_vanishes_at_start (Ks : ℝ) (hKs : 0 < Ks) :
    1 - exp ((-Ks) * 0) = 0 := by
  norm_num

/-- The thickness deficit (u0 + u1)·t − hs, relative to a surface fully covered from the start, equals u1/Ks times the coverage ths. -/
theorem thickness_deficit_proportional_to_coverage (t Ks u0 u1 hs ths : ℝ) (ht : 0 < t) (hKs : 0 < Ks) (hu0 : 0 < u0) (hu1 : 0 < u1)
    (ehs : hs = (u0 + u1) * t - u1 / Ks * (1 - exp ((-Ks) * t)))
    (eths : ths = 1 - exp ((-Ks) * t)) :
    (u0 + u1) * t - hs = u1 / Ks * ths := by
  subst eths ehs
  ring

/-- The thickness hs equals that of growth at the full velocity u0 + u1 delayed by the lag u1/((u0 + u1)·Ks), plus the term (u1/Ks)·exp(−Ks·t). -/
theorem thickness_eq_lagged_line_plus_exponential (t Ks u0 u1 hs : ℝ) (ht : 0 < t) (hKs : 0 < Ks) (hu0 : 0 < u0) (hu1 : 0 < u1)
    (ehs : hs = (u0 + u1) * t - u1 / Ks * (1 - exp ((-Ks) * t))) :
    hs = (u0 + u1) * (t - u1 / ((u0 + u1) * Ks)) + u1 / Ks * exp ((-Ks) * t) := by
  subst ehs
  field_simp
  ring

/-- The coverage 1 − (1 − cov0)·exp(−Ks·t) of a precovered surface has the time derivative Ks·(1 − cov0)·exp(−Ks·t), the rate constant times the free fraction. -/
theorem coverage_rate_of_precovered_surface (t Ks cov0 : ℝ) (ht : 0 < t) (hKs : 0 < Ks) (hcov0 : 0 < cov0) :
    deriv (fun t ↦ 1 - (1 - cov0) * exp ((-Ks) * t)) t = Ks * (1 - cov0) * exp ((-Ks) * t) := by
  have hder : HasDerivAt (fun t ↦ 1 - (1 - cov0) * exp ((-Ks) * t)) _ t :=
    (((hasDerivAt_id' _).const_mul (-Ks)).exp.const_mul (1 - cov0)).const_sub 1
  rw [hder.deriv]
  ring

/-- If the concentration next to the surface is csurf = cs0/(1 + (Gs·ks·ds/Ds)·(1 − cov)), with a nonzero denominator, then the diffusion flux Ds·(cs0 − csurf)/ds equals the adsorption flux Gs·ks·csurf·(1 − cov). -/
theorem surface_concentration_balances_diffusion_and_adsorption (Ds ds Gs ks cs0 cov csurf : ℝ) (hDs : 0 < Ds) (hds : 0 < ds) (hGs : 0 < Gs)
    (hks : 0 < ks) (hcs0 : 0 < cs0) (hcov : 0 < cov)
    (hne : 1 + Gs * ks * ds / Ds * (1 - cov) ≠ 0)
    (ecsurf : csurf = cs0 / (1 + Gs * ks * ds / Ds * (1 - cov))) :
    Ds * (cs0 - csurf) / ds = Gs * ks * csurf * (1 - cov) := by
  subst ecsurf
  grind

end AcceleratorCoverageAndThicknessDeficitIn
